import Mathlib

/-!
# The peak of the kinetic correlation potential in a stretched Heitler–London bond

Two electrons form a Heitler–London singlet from normalized orbitals a ∝ exp(−ka·r_A) and b ∝ exp(−kb·r_B), where r_A, r_B are distances from nuclei A at x = −R/2 and B at x = R/2 (atomic units). The decay rates ka, kb give ionization energies I_A = ka²/2, I_B = kb²/2.

Here ss is the orbital overlap, uu = ln(b/a), and du is the magnitude of the spatial gradient of uu. The expression for the kinetic correlation potential vu in these quantities is a premise.

For ka ≤ kb and long enough bonds, vu peaks between the nuclei at x₀ = [(kb−ka)R − 3ln(kb/ka)]/[2(ka+kb)]. Write tt = tanh((ka+kb)(x−x₀)). As R grows at fixed x−x₀ on the axis, the Kohn–Sham potential, chosen to vanish at infinity, tends to a step (I_B−I_A)(1+tt)/2 plus a peak (ka+kb)²(1−tt²)/8.
-/

open Real

namespace ThePeakOfTheKineticCorrelation

/-- For positive overlap, the kinetic correlation potential (1 − ss²)du²/[8(cosh uu + ss)²] equals its zero-overlap form du²/(8 cosh² uu) multiplied by (1 − ss²)/(1 + ss/cosh uu)². -/
theorem kinetic_potential_eq_zero_overlap_form_times_factor (uu du ss vu : ℝ) (hss : 0 < ss)
    (evu : vu = (1 - ss ^ 2) * du ^ 2 / (8 * (cosh uu + ss) ^ 2)) :
    vu = du ^ 2 / (8 * (cosh uu) ^ 2) * (1 - ss ^ 2) / (1 + ss / cosh uu) ^ 2 := by
  subst evu
  field_simp

/-- At the bond length R = 3 ln(kb/ka)/(2kb), the formula for the peak position x₀ gives −3 ln(kb/ka)/(4kb), which is −R/2, the position of nucleus A. -/
theorem peak_position_at_threshold_bond_length (ka kb : ℝ) (hka : 0 < ka) (hkb : 0 < kb) :
    ((kb - ka) * (3 * log (kb / ka) / (2 * kb)) - 3 * log (kb / ka)) / (2 * (ka + kb)) = (-3) * log (kb / ka) / (4 * kb) := by
  field_simp
  ring

/-- The step and the peak of the large-R Kohn–Sham potential add up to I_B − (ka + kb)²(tt − t₀)²/8, an inverted parabola in tt with its vertex of height I_B = kb²/2 at t₀ = (kb − ka)/(ka + kb). -/
theorem step_plus_peak_eq_inverted_parabola (tt ka kb : ℝ) (hka : 0 < ka) (hkb : 0 < kb) :
    (kb ^ 2 - ka ^ 2) / 2 * (1 + tt) / 2 + (ka + kb) ^ 2 * (1 - tt ^ 2) / 8 = kb ^ 2 / 2 - (ka + kb) ^ 2 / 8 * (tt - (kb - ka) / (ka + kb)) ^ 2 := by
  field_simp
  ring

end ThePeakOfTheKineticCorrelation
